import Mathlib

/-!
# Slip barriers of a tip pulled across a sinusoidal potential

A tip sits in a sinusoidal potential of period a and height E₀ from valley to top. A very soft spring pulls it with a force F, which acts as a constant force over the width of one well and tilts the potential. At F* = πE₀/a the barrier against slipping vanishes.

Near F* the well is approximated by a cubic one, with barrier (F* − F)^(3/2)/β, where β = 3π√F*/(2√2 a). Here w = F* − F is the force still missing to F*, and b = βk_BT, with T the temperature, so that exp(−w^(3/2)/b) is the Boltzmann factor of the cubic barrier.

For the full tilted cosine, al is the angle, in radians, defined by F = F* cos(al), with 0 < al ≤ π/2. Its barrier divided by E₀ is sin(al) − al·cos(al).
-/

open Real

namespace SlipBarriersOfATipPulled

/-- The derivative of the cubic well's Boltzmann factor with respect to the missing force w is −3√w/(2b) times the Boltzmann factor itself. -/
theorem deriv_boltzmann_factor_cubic_barrier (w b : ℝ) (hw : 0 < w) (hb : 0 < b) :
    deriv (fun w ↦ exp ((-(√w) ^ 3) / b)) w = (-3) / (2 * b) * √w * exp ((-(√w) ^ 3) / b) := by
  have hder : HasDerivAt (fun w ↦ exp ((-(√w) ^ 3) / b)) _ w :=
    ((((hasDerivAt_id' _).sqrt (by positivity)).fun_pow 3).fun_neg.div_const b).exp
  rw [hder.deriv]
  field_simp
  ring

/-- The derivative of the tilted cosine's barrier, in units of E₀, with respect to the angle al is al·sin(al). -/
theorem deriv_tilted_cosine_barrier (al : ℝ) (hal : 0 < al) :
    deriv (fun al ↦ sin al - al * cos al) al = al * sin al := by
  have hder : HasDerivAt (fun al ↦ sin al - al * cos al) _ al :=
    (hasDerivAt_id' _).sin.fun_sub ((hasDerivAt_id' _).fun_mul (hasDerivAt_id' _).cos)
  rw [hder.deriv]
  ring

end SlipBarriersOfATipPulled
